import Mathlib

/-!
# Algebraic steps for Husimi's generating function of a harmonic trap with changing frequency

A particle in a harmonic trap with fixed centre undergoes a frequency ramp. Husimi's generating function is G(u,v) = Σ uᵐvⁿP(m,n), where P(m,n) is the probability of going from initial level m to final level n; the variables u and v are taken positive here. The symbol r is the reflection coefficient of the classical equation ε″ + ω²(t)ε = 0, with time read as position. Husimi's parameter is Q = (1+r)/(1−r), and GR is the closed form of G in terms of r. The symbol zz = (v−u)/(1−uv) labels the characteristics of the differential equation for G. Mehler's formula expresses Σ uᵐφₘ(ξ₁)φₘ(ξ₂), with normalised oscillator functions φₘ, as a Gaussian in the dimensionless positions ξ₁ = x + y/2 and ξ₂ = x − y/2, so x is their midpoint and y their separation.
-/

open Real

namespace AlgebraicStepsForHusimiSGenerating

/-- For positive u, v, r and nonzero denominators, Husimi's expression √(2/[Q(1−u²)(1−v²) + (1+u²)(1+v²) − 4uv]) with Q = (1+r)/(1−r) equals GR = √((1−r)/[(1−uv)² − r(u−v)²]). -/
theorem husimi_q_form_eq_reflection_form (u v r GR : ℝ) (hu : 0 < u) (hv : 0 < v) (hr : 0 < r)
    (hne : (1 - u * v) ^ 2 - r * (u - v) ^ 2 ≠ 0)
    (hne1 : (1 + r) / (1 - r) * (1 - u ^ 2) * (1 - v ^ 2) + (1 + u ^ 2) * (1 + v ^ 2) - 4 * u * v ≠ 0)
    (hne2 : 1 - r ≠ 0) (eGR : GR = √((1 - r) / ((1 - u * v) ^ 2 - r * (u - v) ^ 2))) :
    √(2 / ((1 + r) / (1 - r) * (1 - u ^ 2) * (1 - v ^ 2) + (1 + u ^ 2) * (1 + v ^ 2) - 4 * u * v)) = GR := by
  subst eGR
  grind

/-- For positive u and v with uv ≠ 1, the characteristic label zz = (v−u)/(1−uv) satisfies 1 − zz² = (1−u²)(1−v²)/(1−uv)². -/
theorem one_sub_characteristic_label_sq (u v zz : ℝ) (hu : 0 < u) (hv : 0 < v) (hne : 1 - u * v ≠ 0) (hne1 : (1 - u * v) ^ 2 ≠ 0)
    (ezz : zz = (v - u) / (1 - u * v)) :
    1 - zz ^ 2 = (1 - u ^ 2) * (1 - v ^ 2) / (1 - u * v) ^ 2 := by
  subst ezz
  grind

/-- For positive u ≠ 1, the negative of the exponent in Mehler's formula, taken at the positions x + y/2 and x − y/2, equals λx² + y²/(4λ) with λ = (1−u)/(1+u). -/
theorem mehler_exponent_separates_in_midpoint_and_separation (u x y : ℝ) (hu : 0 < u) (hne : 2 * (1 - u ^ 2) ≠ 0) (hne1 : 4 * (1 - u) ≠ 0) :
    ((1 + u ^ 2) * ((x + y / 2) ^ 2 + (x - y / 2) ^ 2) - 4 * u * (x + y / 2) * (x - y / 2)) / (2 * (1 - u ^ 2)) = (1 - u) / (1 + u) * x ^ 2 + y ^ 2 * (1 + u) / (4 * (1 - u)) := by
  grind

end AlgebraicStepsForHusimiSGenerating
